import Mathlib

/-!
# Oxide loss and switch time in two-step polysilicon etching

A polysilicon film on oxide is etched in a main, then a landing step. The switch at time tsw precedes oxide exposure; landing ends when all silicon clears or runs a fraction f longer. At a reference point, ra and rb are the two steps' constant silicon rates and S is landing silicon rate over oxide rate. In a thick film there, the etched depth is D at the switch, u when x clears and V at full clearing. Relative to this point, g is the oxide rate at x; mx, my (main) and nx, ny (landing) are silicon rates at x and y, the last point to clear; hx, hy are film thicknesses. At radius ρ (wafer radius 1), film thickness is 1 + be·ρ² times the central one and relative silicon rate is 1 − al·ρ²; s is ρ² in clearing_dose_slope and ρ in oxide_loss_profile.
-/

open Real

namespace OxideLossAndSwitchTimeIn

/-- The derivative of the total time to full clearing with respect to the switch time is 1 − ra/rb. -/
theorem deriv_total_time_wrt_switch_time (ra rb tsw V : ℝ) (hra : 0 < ra) (hrb : 0 < rb) (htsw : 0 < tsw) (hV : 0 < V) :
    deriv (fun tsw ↦ tsw + (V - ra * tsw) / rb) tsw = 1 - ra / rb := by
  have hder : HasDerivAt (fun tsw ↦ tsw + (V - ra * tsw) / rb) _ tsw :=
    (hasDerivAt_id' _).fun_add ((((hasDerivAt_id' _).const_mul ra).const_sub V).div_const rb)
  rw [hder.deriv]
  ring

/-- With an overetch that lasts a fraction f of the landing step's clearing time, the derivative of the oxide loss with respect to D is −f·g/S. -/
theorem deriv_oxide_loss_with_proportional_overetch (g S u V D f : ℝ) (hg : 0 < g) (hS : 0 < S) (hu : 0 < u) (hV : 0 < V) (hD : 0 < D)
    (hf : 0 < f) :
    deriv (fun D ↦ g / S * (V + f * (V - D) - u)) D = (-f) * g / S := by
  have hder : HasDerivAt (fun D ↦ g / S * (V + f * (V - D) - u)) _ D :=
    (((((hasDerivAt_id' _).const_sub V).const_mul f).const_add V).sub_const u).const_mul (g / S)
  rw [hder.deriv]
  ring

/-- When each step has its own relative silicon rates, the derivative of the oxide loss at x with respect to D is g/S times the difference mx/nx − my/ny. -/
theorem deriv_oxide_loss_with_different_silicon_maps (mx my nx ny hx hy g S D : ℝ) (hmx : 0 < mx) (hmy : 0 < my) (hnx : 0 < nx) (hny : 0 < ny)
    (hhx : 0 < hx) (hhy : 0 < hy) (hg : 0 < g) (hS : 0 < S) (hD : 0 < D) :
    deriv (fun D ↦ g / S * ((hy - my * D) / ny - (hx - mx * D) / nx)) D = g / S * (mx / nx - my / ny) := by
  have hder : HasDerivAt (fun D ↦ g / S * ((hy - my * D) / ny - (hx - mx * D) / nx)) _ D :=
    (((((hasDerivAt_id' _).const_mul my).const_sub hy).div_const ny).fun_sub ((((hasDerivAt_id' _).const_mul mx).const_sub hx).div_const nx)).const_mul (g / S)
  rw [hder.deriv]
  ring

/-- The clearing dose, divided by the central film thickness, has the derivative (al + be)/(1 − al·s)² with respect to the squared relative radius s. -/
theorem clearing_dose_slope (al be s : ℝ) (hal : 0 < al) (hbe : 0 < be) (hs : 0 < s) (hne : 1 - al * s ≠ 0)
    (hne1 : (1 - al * s) ^ 2 ≠ 0) :
    deriv (fun s ↦ (1 + be * s) / (1 - al * s)) s = (al + be) / (1 - al * s) ^ 2 := by
  have hder : HasDerivAt (fun s ↦ (1 + be * s) / (1 - al * s)) _ s :=
    (((hasDerivAt_id' _).const_mul be).const_add 1).fun_div (((hasDerivAt_id' _).const_mul al).const_sub 1) hne
  rw [hder.deriv]
  ring

/-- When oxide and silicon share the same relative rates, the oxide loss at relative radius s, multiplied by S and divided by the central film thickness, is (al + be)(1 − s²)/(1 − al). -/
theorem oxide_loss_profile (al be s : ℝ) (hal : 0 < al) (hbe : 0 < be) (hs : 0 < s) (hne : 1 - al ≠ 0) :
    (1 - al * s ^ 2) * (1 + be) / (1 - al) - (1 + be * s ^ 2) = (al + be) * (1 - s ^ 2) / (1 - al) := by
  field_simp
  ring

end OxideLossAndSwitchTimeIn
